import Mathlib

/-!
# Momentum and precursor balances in a laminar boundary layer on an absorbing plate

A uniform gas stream of speed v flows steadily along a flat plate that perfectly absorbs a dilute precursor. x is the distance from the leading edge, nu the kinematic viscosity, and dl = √(280·nu·x/(13·v)) the thickness of the velocity layer at x. The precursor layer has thickness q·dl with constant q (at most 1 in the model), and Dq = 14·nu·q³·(1 − q²/14)/13 is the precursor's diffusion coefficient expressed through q.

The local velocity u, relative to v, and the precursor density c, relative to its free-stream value, both follow the cubic 3s/2 − s³/2, where s is the height divided by the respective layer thickness. The integrals across the layers are taken as given: 39·v²·dl/280 for u(v − u), and v·q·dl·(3q/20 − 3q³/280) for u(1 − c).
-/

open Real

namespace MomentumAndPrecursorBalancesInA

/-- For the stated velocity-layer thickness, the derivative of the momentum deficit 39·v²·dl/280 with respect to x equals 3·nu·v/(2·dl), the wall shear stress divided by the gas density. -/
theorem momentum_deficit_deriv_eq_wall_shear (x v nu dl : ℝ) (hx : 0 < x) (hv : 0 < v) (hnu : 0 < nu)
    (edl : dl = √(280 * nu * x / (13 * v))) :
    deriv (fun x ↦ 39 * v ^ 2 * √(280 * nu * x / (13 * v)) / 280) x = 3 * nu * v / (2 * dl) := by
  subst edl
  have hder : HasDerivAt (fun x ↦ 39 * v ^ 2 * √(280 * nu * x / (13 * v)) / 280) _ x :=
    (((((hasDerivAt_id' _).const_mul (280 * nu)).div_const (13 * v)).sqrt (by positivity)).const_mul (39 * v ^ 2)).div_const 280
  rw [hder.deriv]
  field_simp
  ring

/-- For the stated layer thickness and diffusion coefficient, the derivative of the precursor deficit v·q·dl·(3q/20 − 3q³/280) with respect to x equals 3·Dq/(2·q·dl), the diffusive flux to the plate divided by the free-stream precursor density. -/
theorem precursor_deficit_deriv_eq_wall_flux (x v nu q Dq dl : ℝ) (hx : 0 < x) (hv : 0 < v) (hnu : 0 < nu) (hq : 0 < q)
    (eDq : Dq = nu * 14 * q ^ 3 * (1 - q ^ 2 / 14) / 13)
    (edl : dl = √(280 * nu * x / (13 * v))) :
    deriv (fun x ↦ v * q * √(280 * nu * x / (13 * v)) * (3 * q / 20 - 3 * q ^ 3 / 280)) x = 3 * Dq / (2 * q * dl) := by
  subst edl eDq
  have hder : HasDerivAt (fun x ↦ v * q * √(280 * nu * x / (13 * v)) * (3 * q / 20 - 3 * q ^ 3 / 280)) _ x :=
    (((((hasDerivAt_id' _).const_mul (280 * nu)).div_const (13 * v)).sqrt (by positivity)).const_mul (v * q)).mul_const (3 * q / 20 - 3 * q ^ 3 / 280)
  rw [hder.deriv]
  field_simp
  ring

end MomentumAndPrecursorBalancesInA
